import Mathlib

/-!
# Critical silicon cluster and onset of nucleation in a silane–hydrogen gas

Silicon clusters form in an ideal gas by n SiH₄ ⇌ Siₙ + 2n H₂. The supersaturation is S = K·pₛ/pₕ², with K the bulk equilibrium constant and pₛ, pₕ the silane and hydrogen pressures (total p) in standard-pressure units. Clusters are spheres with constant surface free energy g and volume per atom w; tau = kT and L = ln S. The work of formation at radius r is W = −4πr³·tau·L/(3w) + 4π·g·r². For L > 0 its maximum, the barrier, lies at the critical radius 2g·w/(tau·L). The dimensionless surface energy is th = (36π)^(1/3)·g·w^(2/3)/tau.

At silane mole fraction xx, S = (K/p)·xx/(1−xx)². Onset means a prescribed barrier, reached at S = S_B; cc = S_B·p/K. An unmixed gas parcel keeps its released hydrogen; xf is its initial silane mole fraction and XX the fraction of its silane converted.
-/

open Real

namespace CriticalSiliconClusterAndOnsetOf

/-- A sphere of the critical radius 2g·w/(tau·L), with volume w per atom, contains 32π·g³·w²/(3(tau·L)³) atoms. -/
theorem atoms_in_critical_cluster (g w tau L : ℝ) (hg : 0 < g) (hw : 0 < w) (htau : 0 < tau) (hL : 0 < L) :
    4 * π * (2 * g * w / (tau * L)) ^ 3 / (3 * w) = 32 * π * g ^ 3 * w ^ 2 / (3 * (tau * L) ^ 3) := by
  field_simp
  ring

/-- At the critical radius, the volume and surface terms of the work of formation add up to 16π·g³·w²/(3(tau·L)²). -/
theorem work_of_formation_at_critical_radius (g w tau L : ℝ) (hg : 0 < g) (hw : 0 < w) (htau : 0 < tau) (hL : 0 < L) :
    (-4) * π * (2 * g * w / (tau * L)) ^ 3 * tau * L / (3 * w) + 4 * π * g * (2 * g * w / (tau * L)) ^ 2 = 16 * π * g ^ 3 * w ^ 2 / (3 * (tau * L) ^ 2) := by
  field_simp
  ring

/-- Half the product of the critical number of atoms, (2th/(3L))³, and the log supersaturation L equals 4th³/(27L²), the expression for the barrier in units of kT. -/
theorem half_critical_size_times_log_supersaturation_eq_barrier (L th : ℝ) (hL : 0 < L) (hth : 0 < th) :
    (2 * th / (3 * L)) ^ 3 * L / 2 = 4 * th ^ 3 / (27 * L ^ 2) := by
  field_simp
  ring

/-- The logarithm of xx/(1−xx)², the composition factor of the supersaturation at fixed total pressure, has derivative 1/xx + 2/(1−xx) with respect to the silane mole fraction xx. -/
theorem deriv_log_supersaturation_wrt_silane_fraction (xx : ℝ) (hxx : 0 < xx) (hne : (1 - xx) ^ 2 ≠ 0) (hne1 : 1 - xx ≠ 0) :
    deriv (fun xx ↦ log (xx / (1 - xx) ^ 2)) xx = 1 / xx + 2 / (1 - xx) := by
  have hder : HasDerivAt (fun xx ↦ log (xx / (1 - xx) ^ 2)) _ xx :=
    ((hasDerivAt_id' _).fun_div (((hasDerivAt_id' _).const_sub 1).fun_pow 2) hne).log (by positivity)
  rw [hder.deriv]
  field_simp
  ring

/-- For cc > 0, the two expressions for the onset silane fraction, (2cc+1−√(1+4cc))/(2cc) and (√(1+4cc)−1)/(√(1+4cc)+1), are equal. -/
theorem onset_fraction_two_forms_agree (cc : ℝ) (hcc : 0 < cc) :
    (2 * cc + 1 - √(1 + 4 * cc)) / (2 * cc) = (√(1 + 4 * cc) - 1) / (√(1 + 4 * cc) + 1) := by
  grind

/-- For cc > 0, the silane fraction xx = (√(1+4cc)−1)/(√(1+4cc)+1) satisfies the onset condition xx/(1−xx)² = cc. -/
theorem onset_fraction_satisfies_onset_condition (cc : ℝ) (hcc : 0 < cc) (hne : (1 - (√(1 + 4 * cc) - 1) / (√(1 + 4 * cc) + 1)) ^ 2 ≠ 0) :
    (√(1 + 4 * cc) - 1) / (√(1 + 4 * cc) + 1) / (1 - (√(1 + 4 * cc) - 1) / (√(1 + 4 * cc) + 1)) ^ 2 = cc := by
  grind

/-- The parcel's silane mole fraction, xf·(1−XX)/(1+xf·XX), has derivative −xf·(1+xf)/(1+xf·XX)² with respect to the conversion XX. -/
theorem deriv_silane_fraction_wrt_conversion (xf XX : ℝ) (hxf : 0 < xf) (hXX : 0 < XX) :
    deriv (fun XX ↦ xf * (1 - XX) / (1 + xf * XX)) XX = (-xf) * (1 + xf) / (1 + xf * XX) ^ 2 := by
  have hder : HasDerivAt (fun XX ↦ xf * (1 - XX) / (1 + xf * XX)) _ XX :=
    (((hasDerivAt_id' _).const_sub 1).const_mul xf).fun_div (((hasDerivAt_id' _).const_mul xf).const_add 1) (by positivity)
  rw [hder.deriv]
  ring

end CriticalSiliconClusterAndOnsetOf
